import Mathlib

/-!
# Swelling of a solid by two equilibrium gas bubbles

A solid contains two spherical bubbles of ideal gas at the same temperature, with zero external pressure. Each bubble is in equilibrium with respect to the exchange of vacancies, so its gas pressure is twice the surface free energy per area divided by its radius. The swelling is the total bubble volume divided by the volume of the solid without the bubbles. The gas concentration is the number of gas molecules in the bubbles per volume of solid, again without the bubbles.

The symbols are: g, the surface free energy per area, the same for both bubbles; tau, Boltzmann's constant times the temperature; vs, the volume of the solid without the bubbles; a and b, the radii of the two bubbles. In the second theorem the radii are a and 3a.
-/

open Real

namespace SwellingOfASolidByTwo

/-- For two equilibrium bubbles of radii a and b, the swelling equals the gas concentration 8πg(a² + b²)/(3 tau vs) times tau/(2g) times the sum of the cubed radii divided by the sum of the squared radii. -/
theorem swelling_of_two_bubbles_in_terms_of_gas_concentration (g tau a b vs : ℝ) (hg : 0 < g) (htau : 0 < tau) (ha : 0 < a) (hb : 0 < b) (hvs : 0 < vs) :
    4 * π / 3 * (a ^ 3 + b ^ 3) / vs = 8 * π * g * (a ^ 2 + b ^ 2) / (3 * tau * vs) * tau / (2 * g) * (a ^ 3 + b ^ 3) / (a ^ 2 + b ^ 2) := by
  field_simp
  ring

/-- For two bubbles of radii a and 3a, the sum of the cubed radii divided by the sum of the squared radii is 14a/5. -/
theorem sum_of_cubes_div_sum_of_squares_for_radii_a_and_three_a (a : ℝ) (ha : 0 < a) :
    (a ^ 3 + (3 * a) ^ 3) / (a ^ 2 + (3 * a) ^ 2) = 14 * a / 5 := by
  field_simp
  ring

end SwellingOfASolidByTwo
